import Mathlib

/-!
# Void formation in a stretched melt confined to a rigid cell

A melt fills a rigid cell of volume Vs at fixed temperature. Its stress-free volume is V₀ = Vs(1−ds), so ds is the fractional deficit. Its pressure is p = −Ks(melt volume − V₀)/Vs, where Ks is the bulk modulus of the stretched, void-free melt. An empty spherical void costs the constant surface energy gs per area. The variable w is the melt volume in the modulus theorem and the void volume in the elastic-energy theorem; y is the void volume divided by Vs·ds.

As background, not proved here: in units of the stored elastic energy F₀ = Ks·Vs·ds²/2, a void changes the free energy by y²−2y+λy^(2/3), with λ³ = 288π·gs³/(Ks³·ds⁴·Vs). A void can lower the free energy when Vs exceeds Vc = 512π·gs³/(3Ks³·ds⁴). Young–Laplace force balance reads y(1−y)³ = Vc/(16Vs).
-/

open Real

namespace VoidFormationInAStretchedMelt

/-- For the linear pressure law, the bulk modulus −w·dp/dw at the stress-free melt volume w = Vs(1−ds) equals Ks(1−ds). -/
theorem bulk_modulus_of_stress_free_melt (Ks Vs ds : ℝ) (hKs : 0 < Ks) (hVs : 0 < Vs) (hds : 0 < ds) :
    (-(Vs * (1 - ds))) * deriv (fun w ↦ (-Ks) * (w - Vs * (1 - ds)) / Vs) (Vs * (1 - ds)) = Ks * (1 - ds) := by
  have hder : HasDerivAt (fun w ↦ (-Ks) * (w - Vs * (1 - ds)) / Vs) _ (Vs * (1 - ds)) :=
    (((hasDerivAt_id' _).sub_const (Vs * (1 - ds))).const_mul (-Ks)).div_const Vs
  rw [hder.deriv]
  field_simp

/-- For a void of volume w, the change in elastic energy F₀[(1−y)²−1], with y = w/(Vs·ds), equals the constant-tension term −Ks·ds·w plus the confinement term Ks·w²/(2Vs). -/
theorem elastic_energy_change_in_terms_of_void_volume (Ks Vs w ds : ℝ) (hKs : 0 < Ks) (hVs : 0 < Vs) (hw : 0 < w) (hds : 0 < ds) :
    Ks * Vs * ds ^ 2 / 2 * ((1 - w / (Vs * ds)) ^ 2 - 1) = (-Ks) * ds * w + Ks * w ^ 2 / (2 * Vs) := by
  field_simp
  ring

/-- At constant tension Ks·ds, the free energy −(4π/3)·Ks·ds·r³ + 4π·gs·r² of a spherical void, evaluated at the radius r = 2gs/(Ks·ds), equals 16π·gs³/(3Ks²·ds²). -/
theorem void_energy_at_constant_tension_at_laplace_radius (Ks gs ds : ℝ) (hKs : 0 < Ks) (hgs : 0 < gs) (hds : 0 < ds) :
    (-4) * π * Ks * ds * (2 * gs / (Ks * ds)) ^ 3 / 3 + 4 * π * gs * (2 * gs / (Ks * ds)) ^ 2 = 16 * π * gs ^ 3 / (3 * Ks ^ 2 * ds ^ 2) := by
  field_simp
  ring

/-- When the cell volume is Vc = 512π·gs³/(3Ks³·ds⁴), the cube of the scaled surface energy λ equals 27/16. -/
theorem lambda_cubed_at_threshold_volume (Ks gs ds : ℝ) (hKs : 0 < Ks) (hgs : 0 < gs) (hds : 0 < ds) :
    288 * π * gs ^ 3 / (Ks ^ 3 * ds ^ 4 * (512 * π * gs ^ 3 / (3 * Ks ^ 3 * ds ^ 4))) = 27 / 16 := by
  field_simp
  ring

/-- For y > 0, the left side y(1−y)³ of the force-balance condition has the derivative (1−y)²(1−4y) with respect to y. -/
theorem derivative_of_force_balance_function (y : ℝ) (hy : 0 < y) :
    deriv (fun y ↦ y * (1 - y) ^ 3) y = (1 - y) ^ 2 * (1 - 4 * y) := by
  have hder : HasDerivAt (fun y ↦ y * (1 - y) ^ 3) _ y :=
    (hasDerivAt_id' _).fun_mul (((hasDerivAt_id' _).const_sub 1).fun_pow 3)
  rw [hder.deriv]
  ring

end VoidFormationInAStretchedMelt
